import Mathlib

/-!
# First-order infrared absorbance of a thin film on a substrate

Light falls at normal incidence from vacuum on a thin absorbing film on a lossless substrate of refractive index s. The film has relative permittivity e1 + i·e2, and k is its thickness times the vacuum angular wavenumber ω/c. With the fields in the film integrated to first order in thickness, the amplitude transmitted into the substrate is 2/(1 + s − i·k·(e1 + i·e2 + s)), for unit incident amplitude. The first-pass absorbance is −ln(T/T₀), where T and T₀ are the power fractions entering the substrate with and without the film.

For a wafer with a bare, polished back face, averaged over the substrate's interference fringes, the absorbance relative to a bare wafer is taken as k·e2·(s² + 3)/(2(s² + 1)) to first order in thickness.
-/

open Real

namespace FirstOrderInfraredAbsorbanceOfA

/-- The derivative of the first-pass absorbance with respect to k, at k = 0 and fixed permittivity, is 2·e2/(1 + s). It does not depend on the real part e1 of the permittivity. -/
theorem first_pass_absorbance_slope_at_zero_thickness (s e1 e2 : ℝ) (hs : 0 < s) (he1 : 0 < e1) (he2 : 0 < e2) :
    deriv (fun k ↦ log (((1 + s + e2 * k) ^ 2 + ((e1 + s) * k) ^ 2) / (1 + s) ^ 2)) 0 = 2 * e2 / (1 + s) := by
  have hder : HasDerivAt (fun k ↦ log (((1 + s + e2 * k) ^ 2 + ((e1 + s) * k) ^ 2) / (1 + s) ^ 2)) _ 0 :=
    ((((((hasDerivAt_id' _).const_mul e2).const_add (1 + s)).fun_pow 2).fun_add (((hasDerivAt_id' _).const_mul (e1 + s)).fun_pow 2)).div_const ((1 + s) ^ 2)).log (by positivity)
  rw [hder.deriv]
  field_simp
  ring

/-- The first-order absorbance of the whole wafer divided by that of the first pass equals (s + 1)(s² + 3)/(4(s² + 1)). -/
theorem wafer_to_first_pass_absorbance_ratio (s : ℝ) (hs : 0 < s) :
    (s ^ 2 + 3) / (2 * (s ^ 2 + 1)) / (2 / (1 + s)) = (s + 1) * (s ^ 2 + 3) / (4 * (s ^ 2 + 1)) := by
  field_simp
  ring

end FirstOrderInfraredAbsorbanceOfA
